import Mathlib

/-!
# Current and potential in the semiconductor sheet under an ohmic contact

A metal contact of length D and width w lies on a thin semiconductor sheet of the same width. The metal is an equipotential, and the sheet beneath it has uniform sheet resistance S. The current density from sheet to metal is the local potential difference divided by the specific contact resistivity ρ_c. In the steady state, a current J enters the sheet at the front edge, x = 0, and leaves through the metal; none crosses the far edge, x = D.

The position under the contact is x, and L = √(ρ_c/S) is the transfer length, so S·L² = ρ_c. At x, ix is the sheet current, positive towards increasing x, and Vx is the sheet potential minus the metal potential. Rcs is the front contact resistance, the potential difference at x = 0 divided by J.
-/

open Real

namespace CurrentAndPotentialInTheSemiconductor

/-- The derivative of the cosh-shaped potential profile with respect to x equals −S·ix/w, where ix is the sinh-shaped sheet current. This is Ohm's law for the sheet. -/
theorem potential_profile_satisfies_ohms_law (x D L w J S ix : ℝ) (hx : 0 < x) (hD : 0 < D) (hL : 0 < L) (hw : 0 < w) (hJ : 0 < J)
    (hS : 0 < S) (eix : ix = J * sinh ((D - x) / L) / sinh (D / L)) :
    deriv (fun x ↦ J * S * L / w * cosh ((D - x) / L) / sinh (D / L)) x = (-S) * ix / w := by
  subst eix
  have hder : HasDerivAt (fun x ↦ J * S * L / w * cosh ((D - x) / L) / sinh (D / L)) _ x :=
    ((((hasDerivAt_id' _).const_sub D).div_const L).cosh.const_mul (J * S * L / w)).div_const (sinh (D / L))
  rw [hder.deriv]
  field_simp

/-- The derivative of the sinh-shaped sheet current with respect to x equals −w·Vx/(S·L²), where Vx is the cosh-shaped potential profile. This is charge conservation with the current passing into the metal. -/
theorem current_profile_satisfies_charge_conservation (x D L w J S Vx : ℝ) (hx : 0 < x) (hD : 0 < D) (hL : 0 < L) (hw : 0 < w) (hJ : 0 < J)
    (hS : 0 < S) (eVx : Vx = J * S * L / w * cosh ((D - x) / L) / sinh (D / L)) :
    deriv (fun x ↦ J * sinh ((D - x) / L) / sinh (D / L)) x = (-w) * Vx / (S * L ^ 2) := by
  subst eVx
  have hder : HasDerivAt (fun x ↦ J * sinh ((D - x) / L) / sinh (D / L)) _ x :=
    ((((hasDerivAt_id' _).const_sub D).div_const L).sinh.const_mul J).div_const (sinh (D / L))
  rw [hder.deriv]
  field_simp

/-- At the front edge, x = 0, the sheet current profile equals the entering current J. -/
theorem sheet_current_at_front_edge (D L J : ℝ) (hD : 0 < D) (hL : 0 < L) (hJ : 0 < J) :
    J * sinh ((D - 0) / L) / sinh (D / L) = J := by
  field_simp
  ring

/-- At the far edge, x = D, the sheet current profile is zero. -/
theorem sheet_current_vanishes_at_far_edge (D L J : ℝ) (hD : 0 < D) (hL : 0 < L) (hJ : 0 < J) :
    J * sinh ((D - D) / L) / sinh (D / L) = 0 := by
  norm_num

/-- The potential profile at x = 0, divided by J, equals the front contact resistance S·L/(w·tanh(D/L)). -/
theorem front_resistance_from_potential_profile (D L w J S Rcs : ℝ) (hD : 0 < D) (hL : 0 < L) (hw : 0 < w) (hJ : 0 < J) (hS : 0 < S)
    (eRcs : Rcs = S * L / (w * tanh (D / L))) :
    J * S * L / w * cosh ((D - 0) / L) / sinh (D / L) / J = Rcs := by
  subst eRcs
  simp only [Real.sinh_eq, Real.cosh_eq, Real.tanh_eq_sinh_div_cosh]
  field_simp
  ring

end CurrentAndPotentialInTheSemiconductor
